import Mathlib

/-!
# Residual voltage and charge decay in a leaky electrostatic chuck

In an electrostatic chuck, a leaky dielectric and a thin gap separate an electrode from a wafer at zero potential. Each layer is a capacitor with a parallel resistor: Cd, Rd for the dielectric, Cg, Rg for the gap. The electrode clamps at constant potential U, starting with an uncharged dielectric face, and is then grounded so fast that the face keeps its charge. Qs is this charge after long clamping. The gap's share of U is b = Cd/(Cd + Cg) at first and a = Rg/(Rg + Rd) finally. After clamping for a time t, the gap voltage (face minus wafer) is vc; tau = (Cd + Cg)/(1/Rd + 1/Rg) is its time constant. For the force, the gap is a capacitor of width x, area A1, permittivity e1 and fixed charge q.
-/

open Real

namespace ResidualVoltageAndChargeDecayIn

/-- With the steady voltages U·a across the gap and U − U·a across the dielectric, the capacitor charges on the dielectric face add up to Qs = U·(Rg·Cg − Rd·Cd)/(Rg + Rd). -/
theorem face_charge_after_long_clamping (U Rd Rg Cd Cg Qs a : ℝ) (hU : 0 < U) (hRd : 0 < Rd) (hRg : 0 < Rg) (hCd : 0 < Cd)
    (hCg : 0 < Cg) (eQs : Qs = U * (Rg * Cg - Rd * Cd) / (Rg + Rd)) (ea : a = Rg / (Rg + Rd)) :
    Cg * U * a - Cd * (U - U * a) = Qs := by
  subst ea eQs
  field_simp
  ring

/-- Just after switching on, the conduction current into the uncharged face through the dielectric minus the one out of it through the gap is U·(Rg·Cg − Rd·Cd)/(Rd·Rg·(Cd + Cg)). -/
theorem initial_net_current_into_face (U Rd Rg Cd Cg b : ℝ) (hU : 0 < U) (hRd : 0 < Rd) (hRg : 0 < Rg) (hCd : 0 < Cd)
    (hCg : 0 < Cg) (eb : b = Cd / (Cd + Cg)) :
    U * (1 - b) / Rd - U * b / Rg = U * (Rg * Cg - Rd * Cd) / (Rd * Rg * (Cd + Cg)) := by
  subst eb
  field_simp
  ring

/-- The gap voltage just after grounding, Qs/(Cd + Cg), equals U times the difference between the resistive divider a and the capacitive divider b. -/
theorem residual_voltage_eq_divider_difference (U Rd Rg Cd Cg Qs a b : ℝ) (hU : 0 < U) (hRd : 0 < Rd) (hRg : 0 < Rg) (hCd : 0 < Cd)
    (hCg : 0 < Cg) (eQs : Qs = U * (Rg * Cg - Rd * Cd) / (Rg + Rd)) (ea : a = Rg / (Rg + Rd))
    (eb : b = Cd / (Cd + Cg)) :
    Qs / (Cd + Cg) = U * (a - b) := by
  subst eb ea eQs
  field_simp
  ring

/-- The time constant tau is the weighted mean of the layer times Rd·Cd and Rg·Cg, with the weights Rg/(Rd + Rg) and Rd/(Rd + Rg). -/
theorem time_constant_eq_weighted_mean (Rd Rg Cd Cg tau : ℝ) (hRd : 0 < Rd) (hRg : 0 < Rg) (hCd : 0 < Cd) (hCg : 0 < Cg)
    (etau : tau = (Cd + Cg) / (1 / Rd + 1 / Rg)) :
    tau = (Rg * (Rd * Cd) + Rd * (Rg * Cg)) / (Rd + Rg) := by
  subst etau
  field_simp
  ring

/-- The share of the face charge that drains through the dielectric after grounding, tau/(Rd·(Cd + Cg)), equals Rg/(Rg + Rd). -/
theorem charge_share_drained_through_dielectric (Rd Rg Cd Cg a tau : ℝ) (hRd : 0 < Rd) (hRg : 0 < Rg) (hCd : 0 < Cd) (hCg : 0 < Cg)
    (ea : a = Rg / (Rg + Rd)) (etau : tau = (Cd + Cg) / (1 / Rd + 1 / Rg)) :
    tau / (Rd * (Cd + Cg)) = a := by
  subst etau ea
  field_simp

/-- The gap voltage vc during clamping satisfies the current balance at the dielectric face for a constant electrode potential U. -/
theorem clamping_voltage_satisfies_current_balance (U Rd Rg Cd Cg t a b tau vc : ℝ) (hU : 0 < U) (hRd : 0 < Rd) (hRg : 0 < Rg)
    (hCd : 0 < Cd) (hCg : 0 < Cg) (ht : 0 < t) (ea : a = Rg / (Rg + Rd))
    (eb : b = Cd / (Cd + Cg)) (etau : tau = (Cd + Cg) / (1 / Rd + 1 / Rg))
    (evc : vc = U * (a + (b - a) * exp ((-t) / tau))) :
    (Cd + Cg) * deriv (fun t ↦ U * (Rg / (Rg + Rd) + (Cd / (Cd + Cg) - Rg / (Rg + Rd)) * exp ((-t) / ((Cd + Cg) / (1 / Rd + 1 / Rg))))) t + (1 / Rd + 1 / Rg) * vc = U / Rd := by
  subst evc etau eb ea
  have hder : HasDerivAt (fun t ↦ U * (Rg / (Rg + Rd) + (Cd / (Cd + Cg) - Rg / (Rg + Rd)) * exp ((-t) / ((Cd + Cg) / (1 / Rd + 1 / Rg))))) _ t :=
    ((((hasDerivAt_id' _).fun_neg.div_const ((Cd + Cg) / (1 / Rd + 1 / Rg))).exp.const_mul (Cd / (Cd + Cg) - Rg / (Rg + Rd))).const_add (Rg / (Rg + Rd))).const_mul U
  rw [hder.deriv]
  field_simp
  ring

/-- Subtracting the capacitive step U·b from the gap voltage reached after clamping for a time t leaves the residual voltage U·(a − b)·(1 − exp(−t/tau)). -/
theorem residual_voltage_after_finite_clamping (U Rd Rg Cd Cg t a b tau vc : ℝ) (hU : 0 < U) (hRd : 0 < Rd) (hRg : 0 < Rg)
    (hCd : 0 < Cd) (hCg : 0 < Cg) (ht : 0 < t) (ea : a = Rg / (Rg + Rd))
    (eb : b = Cd / (Cd + Cg)) (etau : tau = (Cd + Cg) / (1 / Rd + 1 / Rg))
    (evc : vc = U * (a + (b - a) * exp ((-t) / tau))) :
    vc - U * b = U * (a - b) * (1 - exp ((-t) / tau)) := by
  subst evc etau eb ea
  ring

/-- The derivative of the capacitor energy q²·x/(2·e1·A1) with respect to the gap width x, divided by the area, equals e1·E²/2 with the field E = q/(e1·A1). -/
theorem pressure_from_energy_derivative (x q e1 A1 : ℝ) (hx : 0 < x) (hq : 0 < q) (he1 : 0 < e1) (hA1 : 0 < A1) :
    deriv (fun x ↦ q ^ 2 * x / (2 * e1 * A1)) x / A1 = e1 * (q / (e1 * A1)) ^ 2 / 2 := by
  have hder : HasDerivAt (fun x ↦ q ^ 2 * x / (2 * e1 * A1)) _ x :=
    ((hasDerivAt_id' _).const_mul (q ^ 2)).div_const (2 * e1 * A1)
  rw [hder.deriv]
  field_simp

end ResidualVoltageAndChargeDecayIn
